import Mathlib

/-!
# Thickness variation of a wafer thinned on a carrier: wedge, bowl and cubic profiles

A wafer is bonded by a gap-free adhesive to a carrier lying on a flat chuck, and is ground to a plane parallel to the chuck. Clamping, grinding load and debonding deform no layer. The wafer thickness is then a constant minus the support height (carrier plus adhesive thickness), so wafer and support have the same total thickness variation (TTV, maximum minus minimum over a disc).

A > 0 is the carrier TTV and B > 0 the adhesive TTV. u and v are Cartesian coordinates from the disc's center, divided by its radius, so the disc is u² + v² ≤ 1.

Two pairs of thickness profiles are considered, omitting constants: a wedge carrier A·u/2 with a bowl-shaped adhesive B·(u² + v²), and a cubic carrier −A·u³/2 with an opposed wedge adhesive B·u/2, the latter pair for A ≤ B < 3A.
-/

open Real

namespace ThicknessVariationOfAWaferThinned

/-- For a wedge carrier and a bowl-shaped adhesive, the varying part A·u/2 + B·(u² + v²) of the support height equals −B·u₀² plus B times the squared distance from the point (−u₀, 0), where u₀ = A/(4B). -/
theorem wedge_bowl_support_completed_square (A B u v : ℝ) (hA : 0 < A) (hB : 0 < B) :
    A * u / 2 + B * (u ^ 2 + v ^ 2) = (-B) * (A / (4 * B)) ^ 2 + B * ((u + A / (4 * B)) ^ 2 + v ^ 2) := by
  field_simp
  ring

/-- With u₀ = A/(4B), the difference B·((1 + u₀)² − (u₀ − 1)²) in wedge-and-bowl support height between the rim points (1, 0) and (−1, 0) equals the carrier TTV A. -/
theorem wedge_bowl_rim_difference_eq_carrier_ttv (A B : ℝ) (hA : 0 < A) (hB : 0 < B) :
    B * ((1 + A / (4 * B)) ^ 2 - (A / (4 * B) - 1) ^ 2) = A := by
  field_simp
  ring

/-- With u₀ = A/(4B), the expression B·(1 + u₀)², which is the wafer TTV for wedge and bowl when A ≤ 4B, minus the carrier TTV A equals B·(1 − u₀)². -/
theorem wedge_bowl_ttv_excess_over_carrier (A B : ℝ) (hA : 0 < A) (hB : 0 < B) :
    B * (1 + A / (4 * B)) ^ 2 - A = B * (1 - A / (4 * B)) ^ 2 := by
  field_simp
  ring

/-- For a cubic carrier and an opposed wedge adhesive, the varying part (B·u − A·u³)/2 of the support height has the derivative (B − 3A·u²)/2 with respect to u. -/
theorem cubic_wedge_support_derivative (A B u : ℝ) (hA : 0 < A) (hB : 0 < B) :
    deriv (fun u ↦ (B * u - A * u ^ 3) / 2) u = (B - 3 * A * u ^ 2) / 2 := by
  have hder : HasDerivAt (fun u ↦ (B * u - A * u ^ 3) / 2) _ u :=
    (((hasDerivAt_id' _).const_mul B).fun_sub (((hasDerivAt_id' _).fun_pow 3).const_mul A)).div_const 2
  rw [hder.deriv]
  ring

/-- With u* = √(B/(3A)), the difference B·u* − A·u*³ in cubic-and-wedge support height between the stationary points u = u* and u = −u* equals (2B/3)·u*. -/
theorem cubic_wedge_height_difference_between_stationary_points (A B : ℝ) (hA : 0 < A) (hB : 0 < B) :
    B * √(B / (3 * A)) - A * (√(B / (3 * A))) ^ 3 = 2 * B / 3 * √(B / (3 * A)) := by
  grind

end ThicknessVariationOfAWaferThinned
